import Mathlib

/-!
# Point load on an elastic half-space: Boussinesq's potential and the axial stress error

A load P presses without friction on a homogeneous, isotropic, linearly elastic half-space in static equilibrium. Here z is the depth, r the distance from the load axis, and Rr = √(r² + z²) the distance from the load point. For a point load, the fields follow from the harmonic potential (P/2π)·log((Rr + z)/ℓ), where the arbitrary length ℓ is set to 1.

A spherical tip instead spreads the load as a Hertz pressure over a disc of radius a. On the axis at depth d, with s = a/d, the normal stress σ_zz differs from its point-load value σ⁰_zz by the relative error σ_zz/σ⁰_zz − 1 = −s²/(1 + s²), whose first correction in small s is −s². These two expressions are taken as given.
-/

open Real

namespace PointLoadOnAnElasticHalf

/-- For r > 0 and z > 0, the derivative with respect to z of the potential per unit load, log(√(r² + z²) + z)/(2π), equals the Green's function 1/(2π·Rr). -/
theorem point_load_potential_depth_derivative_eq_green_function (r z Rr : ℝ) (hr : 0 < r) (hz : 0 < z) (eRr : Rr = √(r ^ 2 + z ^ 2)) :
    deriv (fun z ↦ log (√(r ^ 2 + z ^ 2) + z) / (2 * π)) z = 1 / (2 * π * Rr) := by
  subst eRr
  have hder : HasDerivAt (fun z ↦ log (√(r ^ 2 + z ^ 2) + z) / (2 * π)) _ z :=
    ((((((hasDerivAt_id' _).fun_pow 2).const_add (r ^ 2)).sqrt (by positivity)).fun_add (hasDerivAt_id' _)).log (by positivity)).div_const (2 * π)
  rw [hder.deriv]
  field_simp
  ring

/-- For s > 0, the full relative error of the axial stress, −s²/(1 + s²), minus its first correction, −s², equals s⁴/(1 + s²). -/
theorem axial_stress_error_minus_first_correction (s : ℝ) (hs : 0 < s) :
    (-s ^ 2) / (1 + s ^ 2) + s ^ 2 = s ^ 4 / (1 + s ^ 2) := by
  field_simp
  ring

end PointLoadOnAnElasticHalf
